import Mathlib

/-!
# Adatom density on a terrace and net capture at steps in SiC epitaxy

In step-controlled SiC epitaxy, adatoms diffuse on terraces between straight, parallel, equally spaced steps. Supply is uniform, the density is steady, no islands nucleate, and step motion is neglected in the diffusion equation. The steps hold the density at its equilibrium value ne.

wt is the step spacing along the terrace, ld the surface diffusion length, tau the mean time before an adatom desorbs if no step captures it, and Jf the number of adatoms supplied per unit area and time. The surface diffusion coefficient is ld²/tau. With x measured from the middle of the terrace, the adatom density per unit area is n(x) = Jf·tau − (Jf·tau − ne)·cosh(x/ld)/cosh(wt/(2·ld)).

Phi is the net number of adatoms a step captures (captured minus emitted) from both sides, per unit step length and time.
-/

open Real

namespace AdatomDensityOnATerraceAnd

/-- At the right step edge, x = wt/2, the adatom density n(x) equals the equilibrium density ne. -/
theorem density_at_right_step_eq_equilibrium (wt ld tau Jf ne : ℝ) (hwt : 0 < wt) (hld : 0 < ld) (htau : 0 < tau) (hJf : 0 < Jf)
    (hne : 0 < ne) :
    Jf * tau - (Jf * tau - ne) * cosh (wt / 2 / ld) / cosh (wt / (2 * ld)) = ne := by
  field_simp
  ring

/-- At the left step edge, x = −wt/2, the adatom density n(x) equals the equilibrium density ne. -/
theorem density_at_left_step_eq_equilibrium (wt ld tau Jf ne : ℝ) (hwt : 0 < wt) (hld : 0 < ld) (htau : 0 < tau) (hJf : 0 < Jf)
    (hne : 0 < ne) :
    Jf * tau - (Jf * tau - ne) * cosh ((-wt) / 2 / ld) / cosh (wt / (2 * ld)) = ne := by
  simp only [Real.sinh_eq, Real.cosh_eq, Real.tanh_eq_sinh_div_cosh]
  field_simp
  ring

/-- Twice the diffusion current at the step edge x = wt/2, taken from the slope of the density profile, equals the net capture rate Phi = (2·ld/tau)·(Jf·tau − ne)·tanh(wt/(2·ld)). -/
theorem twice_edge_diffusion_current_eq_net_capture_rate (wt ld tau Jf ne Phi : ℝ) (hwt : 0 < wt) (hld : 0 < ld) (htau : 0 < tau) (hJf : 0 < Jf)
    (hne : 0 < ne) (ePhi : Phi = 2 * ld / tau * (Jf * tau - ne) * tanh (wt / (2 * ld))) :
    (-2) * (ld ^ 2 / tau) * deriv (fun x ↦ Jf * tau - (Jf * tau - ne) * cosh (x / ld) / cosh (wt / (2 * ld))) (wt / 2) = Phi := by
  subst ePhi
  have hder : HasDerivAt (fun x ↦ Jf * tau - (Jf * tau - ne) * cosh (x / ld) / cosh (wt / (2 * ld))) _ (wt / 2) :=
    ((((hasDerivAt_id' _).div_const ld).cosh.const_mul (Jf * tau - ne)).div_const (cosh (wt / (2 * ld)))).const_sub (Jf * tau)
  rw [hder.deriv]
  rw [Real.tanh_eq_sinh_div_cosh]
  field_simp

end AdatomDensityOnATerraceAnd
